import Mathlib

/-!
# The antiphase absorption doublet in double-quantum-filtered COSY

Two weakly coupled spins 1/2 have the scalar coupling Jc > 0, in hertz, and their single-quantum coherences decay at one rate lam > 0. A single absorption line is the Lorentzian A(x) = lam/(lam² + x²), with full width at half height W = lam/π in hertz and peak height 1/lam. In the double-quantum-filtered COSY spectrum, each diagonal and cross multiplet is proportional to a product of two antiphase absorption doublets, one per frequency axis. This line shape is taken as given. The symbol x is the angular-frequency offset from the doublet centre, and aJ = π·Jc is half the splitting in angular frequency, so the components lie at x = ±aJ. Am is the antiphase doublet A(x − aJ) − A(x + aJ). The theorems are algebraic identities for this doublet, with hypotheses that denominators are nonzero.
-/

open Real

namespace TheAntiphaseAbsorptionDoubletInDouble

/-- The antiphase absorption doublet, the difference of two Lorentzians centred at +aJ and −aJ, equals 4·aJ·lam·x / (x⁴ + 2(lam² − aJ²)x² + (lam² + aJ²)²). -/
theorem antiphase_doublet_over_common_denominator (Jc lam x aJ Am : ℝ) (hJc : 0 < Jc) (hlam : 0 < lam) (hne : lam ^ 2 + (x - aJ) ^ 2 ≠ 0)
    (hne1 : lam ^ 2 + (x + aJ) ^ 2 ≠ 0)
    (hne2 : x ^ 4 + 2 * (lam ^ 2 - aJ ^ 2) * x ^ 2 + (lam ^ 2 + aJ ^ 2) ^ 2 ≠ 0)
    (eaJ : aJ = π * Jc)
    (eAm : Am = lam / (lam ^ 2 + (x - aJ) ^ 2) - lam / (lam ^ 2 + (x + aJ) ^ 2)) :
    Am = 4 * aJ * lam * x / (x ^ 4 + 2 * (lam ^ 2 - aJ ^ 2) * x ^ 2 + (lam ^ 2 + aJ ^ 2) ^ 2) := by
  subst eAm eaJ
  grind

/-- At the position x = aJ of its positive component, the antiphase doublet has the value η/lam. This is the height 1/lam of an isolated line times the factor η = 4Jc²/(W² + 4Jc²), where W = lam/π. -/
theorem antiphase_doublet_height_at_component (Jc lam aJ : ℝ) (hJc : 0 < Jc) (hlam : 0 < lam) (hne : lam ^ 2 + (aJ - π * Jc) ^ 2 ≠ 0)
    (eaJ : aJ = π * Jc) :
    lam / (lam ^ 2 + (aJ - π * Jc) ^ 2) - lam / (lam ^ 2 + (aJ + π * Jc) ^ 2) = 4 * Jc ^ 2 / ((lam / π) ^ 2 + 4 * Jc ^ 2) / lam := by
  subst eaJ
  field_simp
  ring

end TheAntiphaseAbsorptionDoubletInDouble
